import Mathlib

/-!
# Weight and mean of the loss spectrum of an electron gas with two transitions

An ion in a homogeneous electron gas of density n loses energy through the dielectric function ε. Use atomic units, with ω_p² = 4πn, ζ = ω² and 1/ε − 1 = ω_p²G. The random-phase approximation gives 1/G = 1/G₀ − ω_p². Here the independent-particle response has two poles: G₀ = fw/(ζ − aa) + (1 − fw)/(ζ − bb). The symbols aa and bb are the squared transition energies, fw and 1 − fw their weights, and Wp = ω_p² is the squared plasma frequency. With t = 1/ζ, ζG becomes

F(t) = g(t)/(1 − Wp·t·g(t)), where g(t) = fw/(1 − aa·t) + (1 − fw)/(1 − bb·t).

Writing G = ∫dμ(ω′)/(ζ − ω′²) for the loss spectrum μ, F(0) is its total weight and F′(0) its first moment in ω′². The theorems compute these two numbers.
-/

open Real

namespace WeightAndMeanOfTheLoss

/-- For two transitions, ζG as a function of t = 1/ζ takes the value 1 at t = 0, whatever the squared plasma frequency Wp. This is the unit total weight of the f-sum rule in the two-pole case. -/
theorem two_pole_response_leading_coefficient_eq_one (aa bb Wp fw : ℝ) (haa : 0 < aa) (hbb : 0 < bb) (hWp : 0 < Wp) (hfw : 0 < fw)
    (hne : 1 - Wp * 0 * (fw / (1 - aa * 0) + (1 - fw) / (1 - bb * 0)) ≠ 0)
    (hne1 : 1 - aa * 0 ≠ 0) (hne2 : 1 - bb * 0 ≠ 0) :
    (fw / (1 - aa * 0) + (1 - fw) / (1 - bb * 0)) / (1 - Wp * 0 * (fw / (1 - aa * 0) + (1 - fw) / (1 - bb * 0))) = 1 := by
  ring

/-- For two transitions, the derivative of ζG with respect to t = 1/ζ at t = 0 is fw·aa + (1 − fw)·bb + Wp: the weighted mean of the squared transition energies plus the squared plasma frequency. -/
theorem two_pole_mean_shifted_by_plasma_frequency_squared (aa bb Wp fw : ℝ) (haa : 0 < aa) (hbb : 0 < bb) (hWp : 0 < Wp) (hfw : 0 < fw)
    (hne : 1 - Wp * 0 * (fw / (1 - aa * 0) + (1 - fw) / (1 - bb * 0)) ≠ 0)
    (hne1 : 1 - aa * 0 ≠ 0) (hne2 : 1 - bb * 0 ≠ 0) :
    deriv (fun t ↦ (fw / (1 - aa * t) + (1 - fw) / (1 - bb * t)) / (1 - Wp * t * (fw / (1 - aa * t) + (1 - fw) / (1 - bb * t)))) 0 = fw * aa + (1 - fw) * bb + Wp := by
  have hder : HasDerivAt (fun t ↦ (fw / (1 - aa * t) + (1 - fw) / (1 - bb * t)) / (1 - Wp * t * (fw / (1 - aa * t) + (1 - fw) / (1 - bb * t)))) _ 0 :=
    (((hasDerivAt_const _ fw).fun_div (((hasDerivAt_id' _).const_mul aa).const_sub 1) (by positivity)).fun_add ((hasDerivAt_const _ (1 - fw)).fun_div (((hasDerivAt_id' _).const_mul bb).const_sub 1) (by positivity))).fun_div ((((hasDerivAt_id' _).const_mul Wp).fun_mul (((hasDerivAt_const _ fw).fun_div (((hasDerivAt_id' _).const_mul aa).const_sub 1) (by positivity)).fun_add ((hasDerivAt_const _ (1 - fw)).fun_div (((hasDerivAt_id' _).const_mul bb).const_sub 1) (by positivity)))).const_sub 1) (by positivity)
  rw [hder.deriv]
  ring

end WeightAndMeanOfTheLoss
